import Mathlib

/-!
# Critical thickness for the appearance of a suppressed second silicide

In the planar, isothermal stack M|g|b|Si, metal M crosses the silicides g = MₘSi and b = MₙSi (m > n > 0) by diffusion and interface transfer in series, both linear in the chemical-potential drop. Paired symbols refer to g, b.

Gg, Gb: Gibbs energy released forming one formula unit; Og, Ob: its volume.
Ags, Abs1 (also Ag1, Ab1): metal chemical-potential drops across the layers.
kg1, kb1: transfer coefficients, both faces combined; Dd: diffusivity in g; lg, lb: diffusivity over transfer coefficient.
x, y: thicknesses; vgs, vbs: their time derivatives.
Fg, Fb: metal fluxes; Pg, Pb: their zero-thickness values.
Ts: temperature; kBs: Boltzmann's constant; th = kBs·Ts; ED, EK: activation energies of Dd, kb1.

With metal supplied and no nucleation barrier, a vanishingly thin layer b grows once x exceeds the critical thickness xcs.
-/

open Real

namespace CriticalThicknessForTheAppearanceOf

/-- With the driving forces Ags = (Gg − Gb)/(m − n) and Abs1 = (m·Gb − n·Gg)/(n(m − n)), the sum Ags + (n/m)·Abs1 equals Gg/m, the chemical-potential drop across g when it touches silicon directly. -/
theorem weighted_sum_of_driving_forces (m n Gg Gb Abs1 Ags : ℝ) (hm : 0 < m) (hn : 0 < n) (hGg : 0 < Gg) (hGb : 0 < Gb)
    (hne : n * (m - n) ≠ 0) (hne1 : m - n ≠ 0)
    (eAbs1 : Abs1 = (m * Gb - n * Gg) / (n * (m - n))) (eAgs : Ags = (Gg - Gb) / (m - n)) :
    Ags + n / m * Abs1 = Gg / m := by
  subst eAgs eAbs1
  field_simp
  ring

/-- When g has the thickness xcs = lg·((n/m)·Pg/Pb − 1), n/m times the flux through g equals Pb, the flux through a vanishingly thin layer b. -/
theorem flux_balance_at_critical_thickness (m n lg Pg Pb xcs : ℝ) (hm : 0 < m) (hn : 0 < n) (hlg : 0 < lg) (hPg : 0 < Pg)
    (hPb : 0 < Pb) (hne : 1 + xcs / lg ≠ 0) (excs : xcs = lg * (n / m * Pg / Pb - 1)) :
    n / m * (Pg / (1 + xcs / lg)) = Pb := by
  subst excs
  field_simp
  ring

/-- With lg = Dd/kg1, Pg = (m/Og)·kg1·Ag1/th and Pb = (n/Ob)·kb1·Ab1/th inserted, the critical thickness lg·((n/m)·Pg/Pb − 1) equals (Ob/Og)·(Ag1/Ab1)·Dd/kb1 − Dd/kg1. -/
theorem critical_thickness_in_layer_parameters (m n Dd th Og Ob kg1 kb1 Ag1 Ab1 : ℝ) (hm : 0 < m) (hn : 0 < n) (hDd : 0 < Dd)
    (hth : 0 < th) (hOg : 0 < Og) (hOb : 0 < Ob) (hkg1 : 0 < kg1) (hkb1 : 0 < kb1)
    (hAg1 : 0 < Ag1) (hAb1 : 0 < Ab1) :
    Dd / kg1 * (n / m * (m / Og * kg1 * Ag1 / th) / (n / Ob * kb1 * Ab1 / th) - 1) = Ob / Og * (Ag1 / Ab1) * Dd / kb1 - Dd / kg1 := by
  field_simp

/-- The logarithm of the ratio of the Arrhenius factor for diffusion in g to that for interface transfer in b has the temperature derivative (ED − EK)/(kBs·Ts²). -/
theorem log_derivative_of_arrhenius_ratio (ED EK Ts kBs : ℝ) (hED : 0 < ED) (hEK : 0 < EK) (hTs : 0 < Ts) (hkBs : 0 < kBs) :
    deriv (fun Ts ↦ log (exp ((-ED) / (kBs * Ts)) / exp ((-EK) / (kBs * Ts)))) Ts = (ED - EK) / (kBs * Ts ^ 2) := by
  have hder : HasDerivAt (fun Ts ↦ log (exp ((-ED) / (kBs * Ts)) / exp ((-EK) / (kBs * Ts)))) _ Ts :=
    (((hasDerivAt_const _ (-ED)).fun_div ((hasDerivAt_id' _).const_mul kBs) (by positivity)).exp.fun_div ((hasDerivAt_const _ (-EK)).fun_div ((hasDerivAt_id' _).const_mul kBs) (by positivity)).exp (by positivity)).log (by positivity)
  rw [hder.deriv]
  field_simp
  ring

/-- For the fluxes Fg = Pg/(1 + x/lg) and Fb = Pb/(1 + y/lb) and the growth rates given by the atom balances, the rate of change of ln(Fb/Fg), written by the chain rule in x and y, equals vgs/(x + lg) − vbs/(y + lb). -/
theorem rate_of_change_of_log_flux_ratio (m n x y lg lb Pg Pb Og Ob Fb Fg vbs vgs : ℝ) (hm : 0 < m) (hn : 0 < n) (hx : 0 < x)
    (hy : 0 < y) (hlg : 0 < lg) (hlb : 0 < lb) (hPg : 0 < Pg) (hPb : 0 < Pb) (hOg : 0 < Og)
    (hOb : 0 < Ob) (hne : m - n ≠ 0) (eFb : Fb = Pb / (1 + y / lb))
    (eFg : Fg = Pg / (1 + x / lg)) (evbs : vbs = Ob * (Fb / n - (Fg - Fb) / (m - n)))
    (evgs : vgs = Og * (Fg - Fb) / (m - n)) :
    deriv (fun x ↦ log (Pb / (1 + y / lb) / (Pg / (1 + x / lg)))) x * vgs + deriv (fun y ↦ log (Pb / (1 + y / lb) / (Pg / (1 + x / lg)))) y * vbs = vgs / (x + lg) - vbs / (y + lb) := by
  subst evgs evbs eFg eFb
  have hder1 : HasDerivAt (fun x ↦ log (Pb / (1 + y / lb) / (Pg / (1 + x / lg)))) _ x :=
    ((hasDerivAt_const _ (Pb / (1 + y / lb))).fun_div ((hasDerivAt_const _ Pg).fun_div (((hasDerivAt_id' _).div_const lg).const_add 1) (by positivity)) (by positivity)).log (by positivity)
  have hder2 : HasDerivAt (fun y ↦ log (Pb / (1 + y / lb) / (Pg / (1 + x / lg)))) _ y :=
    (((hasDerivAt_const _ Pb).fun_div (((hasDerivAt_id' _).div_const lb).const_add 1) (by positivity)).div_const (Pg / (1 + x / lg))).log (by positivity)
  rw [hder1.deriv, hder2.deriv]
  field_simp
  ring

/-- When g has the critical thickness xcs and b has zero thickness, the growth rate of g, Og·(Fg − Fb)/(m − n), equals Og·Pb/n. -/
theorem growth_rate_of_first_silicide_at_threshold (m n lg lb Pg Pb Og xcs : ℝ) (hm : 0 < m) (hn : 0 < n) (hlg : 0 < lg) (hlb : 0 < lb)
    (hPg : 0 < Pg) (hPb : 0 < Pb) (hOg : 0 < Og) (hne : m - n ≠ 0) (hne1 : 1 + xcs / lg ≠ 0)
    (hne2 : 1 + 0 / lb ≠ 0) (excs : xcs = lg * (n / m * Pg / Pb - 1)) :
    Og * (Pg / (1 + xcs / lg) - Pb / (1 + 0 / lb)) / (m - n) = Og * Pb / n := by
  subst excs
  field_simp
  ring

end CriticalThicknessForTheAppearanceOf
